import Mathlib

/-!
# Thermal conductivity of a mixture with added spheres

Isotropic spheres of thermal conductivity P are added to a mixture. Each new sphere sees the existing mixture as a uniform medium, and its surface has no interface resistance.

In the first theorem, a is the sphere radius, K1 the conductivity of the surrounding mixture and x the distance from the sphere's centre. Far away the temperature is G x cos θ, with θ the angle from the direction of the far gradient G. Divided by G cos θ, the temperature is x − b a³/x² outside the sphere and (1 − b) x inside, with b = (P − K1)/(P + 2 K1).

In the other theorems, x is the conductivity of the existing mixture, so b = (P − x)/(P + 2x). To first order, adding a small volume share dv of spheres raises the mixture's conductivity by (P − x)(1 − b) dv.
-/

open Real

namespace ThermalConductivityOfAMixtureWith

/-- At the sphere's surface, conductivity times radial temperature gradient has the same value outside and inside, for the given coefficient b. -/
theorem radial_heat_flux_continuous_at_sphere_surface (a P K1 : ℝ) (ha : 0 < a) (hP : 0 < P) (hK1 : 0 < K1) :
    K1 * deriv (fun x ↦ x - (P - K1) / (P + 2 * K1) * a ^ 3 / x ^ 2) a = P * (1 - (P - K1) / (P + 2 * K1)) := by
  have hder : HasDerivAt (fun x ↦ x - (P - K1) / (P + 2 * K1) * a ^ 3 / x ^ 2) _ a :=
    (hasDerivAt_id' _).fun_sub ((hasDerivAt_const _ ((P - K1) / (P + 2 * K1) * a ^ 3)).fun_div ((hasDerivAt_id' _).fun_pow 2) (by positivity))
  rw [hder.deriv]
  field_simp
  ring

/-- The coefficient (P − x)(1 − b) of the added volume share equals 3x(P − x)/(P + 2x). -/
theorem conductivity_rise_per_added_volume_share (x P : ℝ) (hx : 0 < x) (hP : 0 < P) :
    (P - x) * (1 - (P - x) / (P + 2 * x)) = 3 * x * (P - x) / (P + 2 * x) := by
  field_simp
  ring

/-- When sphere and mixture differ in conductivity, the reciprocal of the coefficient 3x(P − x)/(P + 2x) is the sum of 1/(3x) and 1/(P − x). -/
theorem reciprocal_conductivity_rise_partial_fractions (x P : ℝ) (hx : 0 < x) (hP : 0 < P) (hne : P - x ≠ 0) (hne1 : 3 * x * (P - x) ≠ 0) :
    1 / (3 * x) + 1 / (P - x) = (P + 2 * x) / (3 * x * (P - x)) := by
  field_simp
  ring

end ThermalConductivityOfAMixtureWith
